import Mathlib

/-!
# Algebraic steps in Löwdin's angular momentum projector

With ħ = 1, J² has eigenvalues j(j+1), Jz has eigenvalues M, and J± are the ladder operators. Löwdin's projector extracts the component with j = k. On states with M = k it is the product of the factors 1 − X/d_p, p = 1, 2, …, where X = J² − k(k+1) and d_p is the eigenvalue of X at j = k + p. Thus p labels the factor that removes j = k + p, while n labels a component with j = k + n on which it acts. For M = k the product equals the ladder series 1 − J₋J₊/(2k+2) + …. On a state with j = k and M = k − 1, J₋J₊ has the eigenvalue 2k and the higher terms vanish. The theorems are algebraic identities for real k > 0 and real p and n.
-/

open Real

namespace AlgebraicStepsInLWdinS

/-- The difference d_p = (k+p)(k+p+1) − k(k+1) between the eigenvalues of J² at j = k + p and at j = k equals p(2k+p+1). -/
theorem j_squared_eigenvalue_gap_factorizes (k p : ℝ) (hk : 0 < k) :
    (k + p) * (k + p + 1) - k * (k + 1) = p * (2 * k + p + 1) := by
  ring

/-- The difference d_n − d_p of the gaps d_n = n(2k+n+1) and d_p = p(2k+p+1) equals (n − p)(2k+n+p+1). -/
theorem difference_of_eigenvalue_gaps_factorizes (k p n : ℝ) (hk : 0 < k) :
    n * (2 * k + n + 1) - p * (2 * k + p + 1) = (n - p) * (2 * k + n + p + 1) := by
  ring

/-- For k > 0, the factor 1 − 2k/(2k+2), by which the ladder series multiplies a state with j = k and M = k − 1, equals 1/(k+1). -/
theorem ladder_series_factor_at_m_eq_k_minus_one (k : ℝ) (hk : 0 < k) :
    1 - 2 * k / (2 * k + 2) = 1 / (k + 1) := by
  field_simp
  ring

end AlgebraicStepsInLWdinS
